import Mathlib

/-!
# Current-driven reversal of a uniaxial free layer: anisotropy field and switching-charge integrand

The free layer of a magnetic tunnel junction is modelled as a uniaxial macrospin at zero temperature, with no applied or stray field. Kk is its anisotropy constant, Mm its saturation magnetization, Vv its volume, and u the cosine of the angle between magnetization and easy axis. Its energy is E = −Kk·Vv·u², and the effective field along the axis is −(dE/du)/(Mm·Vv).

The magnetization obeys the Gilbert equation with damping α and a Slonczewski torque of constant efficiency, with the reference layer along the easy axis. For a constant current I above the threshold I_c, which is proportional to α, write r = I_c/I. The charge needed to move from u = u₀ (0 < u₀ < 1) to the equator u = 0 is then proportional to (1 + α²) times the integral of 1/((1 − u²)(1 − r·u)) over u from 0 to u₀.
-/

open Real

namespace CurrentDrivenReversalOfAUniaxial

/-- For positive Kk, Mm, Vv and u, the effective field −(dE/du)/(Mm·Vv) of the anisotropy energy E = −Kk·Vv·u² equals 2·Kk·u/Mm. -/
theorem effective_field_of_uniaxial_anisotropy (Kk Mm Vv u : ℝ) (hKk : 0 < Kk) (hMm : 0 < Mm) (hVv : 0 < Vv) (hu : 0 < u) :
    (-deriv (fun u ↦ (-Kk) * Vv * u ^ 2) u) / (Mm * Vv) = 2 * Kk * u / Mm := by
  have hder : HasDerivAt (fun u ↦ (-Kk) * Vv * u ^ 2) _ u :=
    ((hasDerivAt_id' _).fun_pow 2).const_mul ((-Kk) * Vv)
  rw [hder.deriv]
  field_simp
  ring

/-- For positive u and r with nonzero denominators, the derivative of the switching-charge integrand 1/((1 − u²)(1 − r·u)) with respect to the current ratio r, at fixed u, is u/((1 − u²)(1 − r·u)²). -/
theorem deriv_switching_charge_integrand_wrt_current_ratio (u r : ℝ) (hu : 0 < u) (hr : 0 < r) (hne : (1 - u ^ 2) * (1 - r * u) ≠ 0)
    (hne1 : (1 - u ^ 2) * (1 - r * u) ^ 2 ≠ 0) :
    deriv (fun r ↦ 1 / ((1 - u ^ 2) * (1 - r * u))) r = u / ((1 - u ^ 2) * (1 - r * u) ^ 2) := by
  have hder : HasDerivAt (fun r ↦ 1 / ((1 - u ^ 2) * (1 - r * u))) _ r :=
    (hasDerivAt_const _ 1).fun_div ((((hasDerivAt_id' _).mul_const u).const_sub 1).const_mul (1 - u ^ 2)) hne
  rw [hder.deriv]
  field_simp
  ring

end CurrentDrivenReversalOfAUniaxial
